import Mathlib

/-!
# Cathode stress in a blocked metal line: two-node equation and first-moment delay

A uniform metal line of length L, blocked at both ends, starts at uniform stress; no void forms. From time t = 0 a constant electron wind pushes atoms from the cathode (x = 0) towards the anode (x = L). Here g is the wind force per atomic volume and kap the constant stress diffusivity; L, g and kap are positive. The final cathode stress rise is gL/2.

The two-node model takes the stress change as linear in x, with value a at the cathode and, by atom conservation, b = −a at the anode. Weighting the stress equation with 1 − x/L gives (L/6)(2 da/dt + db/dt) = (kap/L)(b − a + gL).

For the continuous line, the time integral of the stress change still to come is taken as given: m(x) = (g/kap)(L³/24 − Lx²/4 + x³/6). The first-moment cathode delay is m(0)/(gL/2).
-/

open Real

namespace CathodeStressInABlockedMetal

/-- For t > 0, the cathode stress rise a = (gL/2)[1 − exp(−12·kap·t/L²)] satisfies the two-node equation with b = −a, namely (L/6)(2 da/dt − da/dt) = (kap/L)(gL − 2a). -/
theorem exponential_rise_satisfies_two_node_cathode_equation (L g kap t a : ℝ) (hL : 0 < L) (hg : 0 < g) (hkap : 0 < kap) (ht : 0 < t)
    (ea : a = g * L / 2 * (1 - exp ((-12) * kap * t / L ^ 2))) :
    L / 6 * (2 * deriv (fun t ↦ g * L / 2 * (1 - exp ((-12) * kap * t / L ^ 2))) t - deriv (fun t ↦ g * L / 2 * (1 - exp ((-12) * kap * t / L ^ 2))) t) = kap / L * (g * L - 2 * a) := by
  subst ea
  have hder : HasDerivAt (fun t ↦ g * L / 2 * (1 - exp ((-12) * kap * t / L ^ 2))) _ t :=
    ((((hasDerivAt_id' _).const_mul ((-12) * kap)).div_const (L ^ 2)).exp.const_sub 1).const_mul (g * L / 2)
  rw [hder.deriv]
  field_simp
  ring

/-- The cubic profile m(x), evaluated at the cathode x = 0 and divided by the final stress rise gL/2, gives the first-moment delay L²/(12·kap). -/
theorem continuous_line_delay_from_cubic_profile (L g kap : ℝ) (hL : 0 < L) (hg : 0 < g) (hkap : 0 < kap) :
    g / kap * (L ^ 3 / 24 - L * 0 ^ 2 / 4 + 0 ^ 3 / 6) / (g * L / 2) = L ^ 2 / (12 * kap) := by
  field_simp
  ring

end CathodeStressInABlockedMetal
